import Mathlib

/-!
# Phonon fractions of hole polarons in a quantum dot

A hole in a spherical parabolic quantum dot couples to longitudinal optical phonons that all have the same energy. Two states are kept: the hole in a p level with no phonon, and the hole in the lowest level s with one collective phonon. Their coupling gives two mixed states, the upper and lower polaron. Energies are counted from the s level without phonons. Ds is the spacing between the s and p levels, w the energy of one optical phonon (ħω), and g the coupling matrix element between the two states. Eu and El are the energies of the upper and lower polaron, and Rs is half their separation. The phonon fraction of a polaron with energy E is the weight of the one-phonon state in it, (E − Ds)²/((E − Ds)² + g²).
-/

open Real

namespace PhononFractionsOfHolePolaronsIn

/-- The phonon fraction of the upper polaron equals (1 − (Ds − w)/(2Rs))/2. -/
theorem upper_polaron_phonon_fraction (Ds w g Rs Eu : ℝ) (hDs : 0 < Ds) (hw : 0 < w) (hg : 0 < g)
    (hne : (Eu - Ds) ^ 2 + g ^ 2 ≠ 0) (hne1 : 2 * Rs ≠ 0)
    (eRs : Rs = √((Ds - w) ^ 2 / 4 + g ^ 2)) (eEu : Eu = (Ds + w) / 2 + Rs) :
    (Eu - Ds) ^ 2 / ((Eu - Ds) ^ 2 + g ^ 2) = (1 - (Ds - w) / (2 * Rs)) / 2 := by
  subst eEu eRs
  grind

/-- The phonon fraction of the lower polaron equals (1 + (Ds − w)/(2Rs))/2. -/
theorem lower_polaron_phonon_fraction (Ds w g Rs El : ℝ) (hDs : 0 < Ds) (hw : 0 < w) (hg : 0 < g)
    (hne : (El - Ds) ^ 2 + g ^ 2 ≠ 0) (hne1 : 2 * Rs ≠ 0)
    (eRs : Rs = √((Ds - w) ^ 2 / 4 + g ^ 2)) (eEl : El = (Ds + w) / 2 - Rs) :
    (El - Ds) ^ 2 / ((El - Ds) ^ 2 + g ^ 2) = (1 + (Ds - w) / (2 * Rs)) / 2 := by
  subst eEl eRs
  grind

/-- At fixed level spacing and coupling, the derivative of the upper polaron energy with respect to the phonon energy w is (1 − (Ds − w)/(2Rs))/2, which is the phonon fraction of that polaron. -/
theorem deriv_upper_polaron_energy_wrt_phonon_energy (Ds w g Rs : ℝ) (hDs : 0 < Ds) (hw : 0 < w) (hg : 0 < g) (hne : 2 * Rs ≠ 0)
    (eRs : Rs = √((Ds - w) ^ 2 / 4 + g ^ 2)) :
    deriv (fun w ↦ (Ds + w) / 2 + √((Ds - w) ^ 2 / 4 + g ^ 2)) w = (1 - (Ds - w) / (2 * Rs)) / 2 := by
  subst eRs
  have hder : HasDerivAt (fun w ↦ (Ds + w) / 2 + √((Ds - w) ^ 2 / 4 + g ^ 2)) _ w :=
    (((hasDerivAt_id' _).const_add Ds).div_const 2).fun_add ((((((hasDerivAt_id' _).const_sub Ds).fun_pow 2).div_const 4).add_const (g ^ 2)).sqrt (by positivity))
  rw [hder.deriv]
  ring

end PhononFractionsOfHolePolaronsIn
